import Mathlib

/-!
# Fractional-spin error of a one-electron atom

One electron is bound to a fixed nucleus of charge Zs (nonrelativistic, atomic units). Both spins share a 1s orbital with exponent ζ and density n, with occupations 1/2 + g and 1/2 − g. Js = ∬ n(r)n(r′)/|r − r′| d³r d³r′ is twice the Hartree energy. Hartree–Fock exchange is −(Js/2)[(1/2 + g)² + (1/2 − g)²].

With Hartree–Fock or local spin density (LSD) exchange, without correlation, the energy is E = ζ²/2 − Zs·ζ + b·ζ, where b·ζ is Hartree plus exchange energy and b depends on g. For b < Zs, the minimising ("scaled") orbital has ζ = Zs − b. bs is b at the spin considered; bt is b at full polarisation (g = 1/2), positive for LSD and zero for Hartree–Fock. The static correlation error is E(g) − E(1/2); it vanishes for the exact functional.
-/

open Real

namespace FractionalSpinErrorOfAOne

/-- For Js > 0 and g > 0, the Hartree energy Js/2 and the Hartree–Fock exchange energy sum to Js(1/4 − g²). -/
theorem hartree_plus_hartree_fock_exchange_at_fractional_spin (Js g : ℝ) (hJs : 0 < Js) (hg : 0 < g) :
    Js / 2 - Js / 2 * ((1 / 2 + g) ^ 2 + (1 / 2 - g) ^ 2) = Js * (1 / 4 - g ^ 2) := by
  ring

/-- For Zs > 0 and bs > 0, the energy ζ²/2 − Zs·ζ + bs·ζ evaluated at ζ = Zs − bs equals −(Zs − bs)²/2. -/
theorem energy_at_scaled_exponent (Zs bs : ℝ) (hZs : 0 < Zs) (hbs : 0 < bs) :
    (Zs - bs) ^ 2 / 2 - Zs * (Zs - bs) + bs * (Zs - bs) = (-(Zs - bs) ^ 2) / 2 := by
  ring

/-- For Zs > 0 and with both bs and bt positive, as in LSD, the scaled-orbital energy −(Zs − bs)²/2 minus its fully polarised value −(Zs − bt)²/2 equals (bs − bt)(Zs − (bs + bt)/2). -/
theorem scaled_energy_difference_factorises_for_positive_coefficients (Zs bs bt : ℝ) (hZs : 0 < Zs) (hbs : 0 < bs) (hbt : 0 < bt) :
    (-(Zs - bs) ^ 2) / 2 + (Zs - bt) ^ 2 / 2 = (bs - bt) * (Zs - (bs + bt) / 2) := by
  ring

end FractionalSpinErrorOfAOne
